import Mathlib

/-!
# Extent of reaction, linear signal and reversible rate

A single reaction runs in a closed vessel at constant volume and temperature. X is the extent of reaction divided by the volume, zero at the start.

The first reaction is 2 N₂O → 2 N₂ + O₂. A measured property is a constant background plus the sum of each concentration times a constant sensitivity. The sensitivities are lA for N₂O, lN for N₂ and lO for O₂; the initial concentrations are cA, cN and cO.

The second reaction is reversible, with reactant A and product B. Its net rate per volume is kf times the concentration of A minus kr times that of B, where kf and kr are the forward and reverse rate constants. The initial concentrations are ca for A and cb for B. The stoichiometric coefficients are −a for A and +b for B. Xinf is the value of X at which the net rate is zero.
-/

open Real

namespace ExtentOfReactionLinearSignalAnd

/-- In the decomposition of N₂O, the change of the measured property since the start equals the extent per volume times the sum of the sensitivities, each weighted by its stoichiometric coefficient. -/
theorem signal_change_eq_extent_mul_sensitivity_sum (lA lN lO cA cN cO X : ℝ) (hlA : 0 < lA) (hlN : 0 < lN) (hlO : 0 < lO) (hcA : 0 < cA)
    (hcN : 0 < cN) (hcO : 0 < cO) (hX : 0 < X) :
    lA * (cA - 2 * X) + lN * (cN + 2 * X) + lO * (cO + X) - (lA * cA + lN * cN + lO * cO) = X * ((-2) * lA + 2 * lN + lO) := by
  ring

/-- The net rate per volume of the reversible reaction equals a·kf + b·kr times the difference between the equilibrium extent per volume and the current one. -/
theorem reversible_net_rate_eq_mul_remaining_extent (X a ca kf kr cb b Xinf : ℝ) (hX : 0 < X) (ha : 0 < a) (hca : 0 < ca) (hkf : 0 < kf)
    (hkr : 0 < kr) (hcb : 0 < cb) (hb : 0 < b)
    (eXinf : Xinf = (kf * ca - kr * cb) / (a * kf + b * kr)) :
    kf * (ca - a * X) - kr * (cb + b * X) = (a * kf + b * kr) * (Xinf - X) := by
  subst eXinf
  field_simp
  ring

end ExtentOfReactionLinearSignalAnd
